import Mathlib

/-!
# Thermal feedback at the absorption edge of an acoustic filter

A tone of frequency fx and power Px heats an acoustic filter, with thermal resistance Rx, by th above its heat sink. Heating shifts the response rigidly by fy·kx·th, where fy is a reference frequency and kx the temperature coefficient of frequency. With D₀ the unheated absorbed fraction and x = fx−fy·kx·th the operating point, the heat balance is τ·d(th)/dt = Φ = Rx·Px·D₀(x)−th, where τ is the thermal time constant. The loop gain is G = −Rx·Px·fy·kx·D₀′(x).

The first theorem uses the example D₀(x) = x²/(1+x²), with dimensionless frequencies. The others concern a logistic edge D₀ = D_b+ΔD·σ(u), where σ(u) = 1/(1+exp(−u)) and u = (x−f_e)/w, with centre f_e and width w. The ratio of passband absorption to step height is b = D_b/ΔD. On this edge, steady states with G = 1 satisfy (fx−f_e)/w = U(u), where U(u) = u−(b+σ(u))·4cosh²(u/2).
-/

open Real

namespace ThermalFeedbackAtTheAbsorptionEdge

/-- For the absorbed fraction D₀(x) = x²/(1+x²), the derivative of the heat balance function Φ with respect to the temperature rise th is G − 1, where G = −Rx·Px·fy·kx·2x/(1+x²)² is taken at the heated operating point x = fx − fy·kx·th. -/
theorem heat_balance_slope_eq_gain_sub_one_for_rational_absorption (kx Rx Px fx fy th : ℝ) (hRx : 0 < Rx) (hPx : 0 < Px) (hfx : 0 < fx) (hfy : 0 < fy)
    (hth : 0 < th) (hne : 1 + (fx - fy * kx * th) ^ 2 ≠ 0)
    (hne1 : (1 + (fx - fy * kx * th) ^ 2) ^ 2 ≠ 0) :
    deriv (fun th ↦ Rx * Px * (fx - fy * kx * th) ^ 2 / (1 + (fx - fy * kx * th) ^ 2) - th) th = (-Rx) * Px * fy * kx * 2 * (fx - fy * kx * th) / (1 + (fx - fy * kx * th) ^ 2) ^ 2 - 1 := by
  have hder : HasDerivAt (fun th ↦ Rx * Px * (fx - fy * kx * th) ^ 2 / (1 + (fx - fy * kx * th) ^ 2) - th) _ th :=
    ((((((hasDerivAt_id' _).const_mul (fy * kx)).const_sub fx).fun_pow 2).const_mul (Rx * Px)).fun_div (((((hasDerivAt_id' _).const_mul (fy * kx)).const_sub fx).fun_pow 2).const_add 1) hne).fun_sub (hasDerivAt_id' _)
  rw [hder.deriv]
  ring

/-- The logistic step σ(u) = 1/(1+exp(−u)) has derivative σ(u)·(1 − σ(u)) with respect to u. -/
theorem logistic_edge_derivative (u : ℝ) :
    deriv (fun u ↦ 1 / (1 + exp (-u))) u = 1 / (1 + exp (-u)) * (1 - 1 / (1 + exp (-u))) := by
  have hder : HasDerivAt (fun u ↦ 1 / (1 + exp (-u))) _ u :=
    (hasDerivAt_const _ 1).fun_div ((hasDerivAt_id' _).fun_neg.exp.const_add 1) (by positivity)
  rw [hder.deriv]
  field_simp
  ring

/-- At the centre of the logistic edge, u = 0, the reduced detuning U(u) = u − (b+σ(u))·4cosh²(u/2) equals −(2 + 4b). -/
theorem unit_gain_detuning_at_edge_centre (b : ℝ) (hb : 0 < b) :
    0 - (b + 1 / (1 + exp (-0))) * 4 * (cosh (0 / 2)) ^ 2 = -(2 + 4 * b) := by
  simp
  ring

end ThermalFeedbackAtTheAbsorptionEdge
